import Mathlib

/-!
# Number fluctuations and the deviation from Henry's law in a binary liquid

A solvent (1) and a non-electrolyte solute (2) form a stable liquid mixture at temperature T, with chemical potentials μ₁ and μ₂ and β = 1/(kT).

The response of molecule numbers to chemical potentials is shown for a small open system that holds at most one molecule of each species. Here a = βμ₁, b = βμ₂, and Xi is the grand partition function. The canonical weight is w for the state with both molecules and 1 for each other state. n1 and n2 are the mean numbers of molecules of species 1 and 2.

For the liquid, x is the mole fraction of the solute, r the total number density, and Dl = G₁₁ + G₂₂ − 2G₁₂, taken positive, where Gᵢⱼ are the Kirkwood–Buff integrals. At fixed temperature and pressure, the derivative of βμ₂ with respect to x is 1/(x(1 + r(1 − x)x Dl)). The solute's activity coefficient γ₂ follows the Henry convention, βμ₂ = βμ₂* + ln(xγ₂).
-/

open Real

namespace NumberFluctuationsAndTheDeviationFrom

/-- In the small open system, the derivative of the logarithm of the grand partition function with respect to βμ₁ is the mean number of solvent molecules. -/
theorem deriv_log_partition_function_eq_mean_number (a b w Xi n1 : ℝ) (ha : 0 < a) (hb : 0 < b) (hw : 0 < w)
    (eXi : Xi = 1 + exp a + exp b + w * exp (a + b))
    (en1 : n1 = (exp a + w * exp (a + b)) / Xi) :
    deriv (fun a ↦ log (1 + exp a + exp b + w * exp (a + b))) a = n1 := by
  subst en1 eXi
  have hder : HasDerivAt (fun a ↦ log (1 + exp a + exp b + w * exp (a + b))) _ a :=
    ((((hasDerivAt_id' _).exp.const_add 1).add_const (exp b)).fun_add (((hasDerivAt_id' _).add_const b).exp.const_mul w)).log (by positivity)
  rw [hder.deriv]
  ring

/-- In the small open system, the derivative of the mean number of solvent molecules with respect to βμ₂ is the covariance of the solvent and solute numbers. -/
theorem deriv_mean_number_eq_covariance (a b w Xi n1 n2 : ℝ) (ha : 0 < a) (hb : 0 < b) (hw : 0 < w)
    (eXi : Xi = 1 + exp a + exp b + w * exp (a + b))
    (en1 : n1 = (exp a + w * exp (a + b)) / Xi) (en2 : n2 = (exp b + w * exp (a + b)) / Xi) :
    deriv (fun b ↦ (exp a + w * exp (a + b)) / (1 + exp a + exp b + w * exp (a + b))) b = w * exp (a + b) / Xi - n1 * n2 := by
  subst en2 en1 eXi
  have hder : HasDerivAt (fun b ↦ (exp a + w * exp (a + b)) / (1 + exp a + exp b + w * exp (a + b))) _ b :=
    ((((hasDerivAt_id' _).const_add a).exp.const_mul w).const_add (exp a)).fun_div (((hasDerivAt_id' _).exp.const_add (1 + exp a)).fun_add (((hasDerivAt_id' _).const_add a).exp.const_mul w)) (by positivity)
  rw [hder.deriv]
  field_simp

/-- Subtracting the ideal term 1/x from the composition derivative of βμ₂ leaves −r(1 − x)Dl/(1 + r x(1 − x)Dl), the slope of ln γ₂ against x. -/
theorem activity_coefficient_slope_eq (x r Dl : ℝ) (hx : 0 < x) (hr : 0 < r) (hDl : 0 < Dl)
    (hne : x * (1 + r * (1 - x) * x * Dl) ≠ 0) (hne1 : 1 + r * x * (1 - x) * Dl ≠ 0) :
    1 / (x * (1 + r * (1 - x) * x * Dl)) - 1 / x = (-r) * (1 - x) * Dl / (1 + r * x * (1 - x) * Dl) := by
  grind

end NumberFluctuationsAndTheDeviationFrom
